import Mathlib

/-!
# Silicon in an aluminium melt: composition measures and diffusion flux

A uniform melt layer of aluminium and silicon lies on a silicon wafer and returns silicon to it on cooling. The melt contains only these two elements, and silicon diffuses through it by Fick's law.

f is the silicon mass fraction of the melt: silicon mass divided by total melt mass. r is the silicon mass divided by the aluminium mass in the melt, so r = f/(1 − f) and f = r/(1 + r). a is the aluminium mass per volume of melt, so a(1 + r) is the melt density.

Silicon flux is taken relative to the aluminium, which multiplies the flux in the mass-average frame by 1 + r. Position is measured by the aluminium mass per area between a point and the wafer interface, so a gradient in distance is a times the gradient in this coordinate.
-/

open Real

namespace SiliconInAnAluminiumMeltComposition

/-- The frame factor 1 + r, the melt density a(1 + r), the derivative of the silicon mass fraction r/(1 + r) with respect to r, and the coordinate factor a multiply to a². -/
theorem silicon_flux_factors_eq_aluminium_density_sq (a r : ℝ) (ha : 0 < a) (hr : 0 < r) :
    (1 + r) * a * (1 + r) * deriv (fun r ↦ r / (1 + r)) r * a = a ^ 2 := by
  have hder : HasDerivAt (fun r ↦ r / (1 + r)) _ r :=
    (hasDerivAt_id' _).fun_div ((hasDerivAt_id' _).const_add 1) (by positivity)
  rw [hder.deriv]
  field_simp
  ring

/-- The derivative of the silicon-to-aluminium mass ratio f/(1 − f) with respect to the silicon mass fraction f is 1/(1 − f)². -/
theorem deriv_silicon_aluminium_ratio_wrt_mass_fraction (f : ℝ) (hf : 0 < f) (hne : 1 - f ≠ 0) (hne1 : (1 - f) ^ 2 ≠ 0) :
    deriv (fun f ↦ f / (1 - f)) f = 1 / (1 - f) ^ 2 := by
  have hder : HasDerivAt (fun f ↦ f / (1 - f)) _ f :=
    (hasDerivAt_id' _).fun_div ((hasDerivAt_id' _).const_sub 1) hne
  rw [hder.deriv]
  ring

end SiliconInAnAluminiumMeltComposition
